import Mathlib

/-!
# Etching of silicon and its oxide by fluorine atoms

Fluorine atoms from a gas etch silicon without ion bombardment. An atom weakly bound to the surface reacts at rate kr or desorbs at rate kd. Desorption is taken to be much faster than reaction, with both rates thermally activated. Gas and surface share the absolute temperature T, and the etch rate is then a·n·√(T/(1 K))·exp(−th/T), where n is the fluorine atom density, a a constant coefficient and th the activation temperature (activation energy divided by Boltzmann's constant). The inverse temperature is b = 1/T; as functions of b, the rates are written without their constant factors.

For silicon and oxide side by side in the same gas, both obeying this law, t is the temperature T, ca and cb are the coefficients a of silicon and oxide, and dth is the activation temperature of the oxide minus that of silicon, taken as positive. The selectivity is the silicon etch rate divided by the oxide etch rate.
-/

open Real

namespace EtchingOfSiliconAndItsOxide

/-- The probability kr/(kr + kd) that a bound fluorine atom reacts lies below its fast-desorption approximation kr/kd. The shortfall, as a fraction of that approximation, is kr/(kr + kd). -/
theorem fractional_shortfall_from_fast_desorption_approximation (kr kd : ℝ) (hkr : 0 < kr) (hkd : 0 < kd) :
    1 - kr / (kr + kd) / (kr / kd) = kr / (kr + kd) := by
  field_simp
  ring

/-- At fixed fluorine atom density, the derivative of the logarithm of the etch rate with respect to inverse temperature is −(th + T/2), with T = 1/b. -/
theorem arrhenius_slope_at_fixed_density (b th : ℝ) (hb : 0 < b) (hth : 0 < th) :
    deriv (fun b ↦ log (1 / √b * exp ((-th) * b))) b = -(th + 1 / (2 * b)) := by
  have hder : HasDerivAt (fun b ↦ log (1 / √b * exp ((-th) * b))) _ b :=
    (((hasDerivAt_const _ 1).fun_div ((hasDerivAt_id' _).sqrt (by positivity)) (by positivity)).fun_mul ((hasDerivAt_id' _).const_mul (-th)).exp).log (by positivity)
  rw [hder.deriv]
  field_simp
  rw [Real.sq_sqrt (by positivity)]
  ring

/-- At fixed partial pressure of fluorine atoms in an ideal gas, the derivative of the logarithm of the etch rate with respect to inverse temperature is −(th − T/2), with T = 1/b. -/
theorem arrhenius_slope_at_fixed_partial_pressure (b th : ℝ) (hb : 0 < b) (hth : 0 < th) :
    deriv (fun b ↦ log (√b * exp ((-th) * b))) b = -(th - 1 / (2 * b)) := by
  have hder : HasDerivAt (fun b ↦ log (√b * exp ((-th) * b))) _ b :=
    (((hasDerivAt_id' _).sqrt (by positivity)).fun_mul ((hasDerivAt_id' _).const_mul (-th)).exp).log (by positivity)
  rw [hder.deriv]
  field_simp
  rw [Real.sq_sqrt (by positivity)]
  ring

/-- The derivative of the logarithm of the silicon-to-oxide selectivity with respect to temperature is −dth/t². -/
theorem temperature_derivative_of_log_selectivity (t ca cb dth : ℝ) (ht : 0 < t) (hca : 0 < ca) (hcb : 0 < cb) (hdth : 0 < dth) :
    deriv (fun t ↦ log (ca / cb * exp (dth / t))) t = (-dth) / t ^ 2 := by
  have hder : HasDerivAt (fun t ↦ log (ca / cb * exp (dth / t))) _ t :=
    (((hasDerivAt_const _ dth).fun_div (hasDerivAt_id' _) (by positivity)).exp.const_mul (ca / cb)).log (by positivity)
  rw [hder.deriv]
  field_simp
  ring

end EtchingOfSiliconAndItsOxide
